import Mathlib

/-!
# Channel width scatter in a cold plate: flow law and temperature sensitivities

A cold plate has parallel, tall channels of unequal width, each with the same pressure drop and heat load. The flow is steady, laminar and fully developed, with constant coolant properties. Between parallel plates, a channel's flow is proportional to its width cubed. The widths lie symmetrically about their mean; ee is a width's relative deviation from that mean.

Ti is the inlet temperature, Tm the outlet temperature after mixing, and Ta the unweighted average of the channel outlet temperatures. The ratio of rises is R = (Ta − Ti)/(Tm − Ti). The relative width scatter s is inferred from x = R − 1 = (Ta − Tm)/(Tm − Ti), which equals 9s² to second order.

For a tall rectangular duct of width w and height H, the flow is approximately proportional to w³(1 − bb·w), where bb = κ/H and κ ≈ 0.630.
-/

open Real

namespace ChannelWidthScatterInACold

/-- The mean of the parallel-plate flow factors (1 + ee)³ and (1 − ee)³, for two channels with opposite relative width deviations, is 1 + 3·ee². -/
theorem even_part_of_cubic_flow_factor (ee : ℝ) (hee : 0 < ee) :
    ((1 + ee) ^ 3 + (1 - ee) ^ 3) / 2 = 1 + 3 * ee ^ 2 := by
  ring

/-- At fixed Ta and Ti, with Tm ≠ Ti, the derivative of the relative temperature gap x = (Ta − Tm)/(Tm − Ti) with respect to the mixed outlet temperature Tm is −R/(Tm − Ti). -/
theorem deriv_relative_gap_wrt_mixed_outlet_temperature (Ta Tm Ti : ℝ) (hTa : 0 < Ta) (hTm : 0 < Tm) (hTi : 0 < Ti) (hne : Tm - Ti ≠ 0) :
    deriv (fun Tm ↦ (Ta - Tm) / (Tm - Ti)) Tm = (-((Ta - Ti) / (Tm - Ti))) / (Tm - Ti) := by
  have hder : HasDerivAt (fun Tm ↦ (Ta - Tm) / (Tm - Ti)) _ Tm :=
    ((hasDerivAt_id' _).const_sub Ta).fun_div ((hasDerivAt_id' _).sub_const Ti) hne
  rw [hder.deriv]
  field_simp
  ring

/-- At fixed Ta and Tm, with Tm ≠ Ti, the derivative of the relative temperature gap x = (Ta − Tm)/(Tm − Ti) with respect to the inlet temperature Ti is (R − 1)/(Tm − Ti). -/
theorem deriv_relative_gap_wrt_inlet_temperature (Ta Tm Ti : ℝ) (hTa : 0 < Ta) (hTm : 0 < Tm) (hTi : 0 < Ti) (hne : Tm - Ti ≠ 0) :
    deriv (fun Ti ↦ (Ta - Tm) / (Tm - Ti)) Ti = ((Ta - Ti) / (Tm - Ti) - 1) / (Tm - Ti) := by
  have hder : HasDerivAt (fun Ti ↦ (Ta - Tm) / (Tm - Ti)) _ Ti :=
    (hasDerivAt_const _ (Ta - Tm)).fun_div ((hasDerivAt_id' _).const_sub Tm) hne
  rw [hder.deriv]
  field_simp
  ring

/-- For the tall-duct flow law q ∝ w³(1 − bb·w), the local width exponent (w/q)·dq/dw equals 3 − bb·w/(1 − bb·w) wherever the flow is nonzero. -/
theorem width_exponent_of_tall_duct_flow (w bb : ℝ) (hw : 0 < w) (hbb : 0 < bb) (hne : w ^ 3 * (1 - bb * w) ≠ 0)
    (hne1 : 1 - bb * w ≠ 0) :
    w * deriv (fun w ↦ w ^ 3 * (1 - bb * w)) w / (w ^ 3 * (1 - bb * w)) = 3 - bb * w / (1 - bb * w) := by
  have hder : HasDerivAt (fun w ↦ w ^ 3 * (1 - bb * w)) _ w :=
    ((hasDerivAt_id' _).fun_pow 3).fun_mul (((hasDerivAt_id' _).const_mul bb).const_sub 1)
  rw [hder.deriv]
  grind

end ChannelWidthScatterInACold
